import Mathlib

/-!
# Conformal solutions: composition dependence of first-order mixing and the Lorentz rule

A classical binary liquid mixture has pair potentials of one shape, u_ij(r) = f_ij·u₀(r/h_ij^(1/3)), where u₀ is the reference potential, f_ij scales the energy and h_ij scales the cube of the range; both are symmetric in the species indices. To first order in f_ij − 1 and h_ij − 1, the Gibbs energy depends on these parameters through averages with weights x_i·x_j, the x_i being mole fractions. The excess Gibbs energy subtracts the pure liquids with weights x_i.

Below, x is the mole fraction of species 1 and 1 − x that of species 2. The numbers c11, c12, c22 are the entries of any symmetric array, such as f_ij − 1 or h_ij − 1. The numbers s1 = h_11^(1/3) and s2 = h_22^(1/3) are the molecular diameters relative to the reference. The Lorentz rule (additive diameters) sets h_12^(1/3) = (s1 + s2)/2.
-/

open Real

namespace ConformalSolutionsCompositionDependenceOfFirst

/-- The average of a symmetric pair parameter over the 11, 12 and 22 pairs of the mixture, with weights x², 2x(1 − x) and (1 − x)², minus its mole-fraction average over the pure liquids, equals x(1 − x)(2·c12 − c11 − c22). -/
theorem pair_average_minus_pure_average (c11 c12 c22 x : ℝ) (hx : 0 < x) :
    x ^ 2 * c11 + 2 * x * (1 - x) * c12 + (1 - x) ^ 2 * c22 - x * c11 - (1 - x) * c22 = x * (1 - x) * (2 * c12 - c11 - c22) := by
  ring

/-- Under the Lorentz rule, the size combination 2·h_12 − h_11 − h_22 equals −(3/4)(s1 + s2)(s1 − s2)². -/
theorem size_combination_under_lorentz_rule (s1 s2 : ℝ) (hs1 : 0 < s1) (hs2 : 0 < s2) :
    2 * ((s1 + s2) / 2) ^ 3 - s1 ^ 3 - s2 ^ 3 = (-(3 / 4)) * (s1 + s2) * (s1 - s2) ^ 2 := by
  ring

end ConformalSolutionsCompositionDependenceOfFirst
